import Mathlib

/-!
# Bond voids on a grid of dies: overlap areas and the killing area

A void is an unbonded disc of radius r between two bonded wafers. Rectangular dies with sides sa and sb fill a gapless grid, with 2r smaller than both sides. Any overlap with a void kills a die. Void centres are uniformly distributed, and the dies lie away from the wafer edge.

The following areas are taken from geometry, and the theorems are algebraic identities between them. A die's killing area, the area of centre positions from which a void overlaps it, is sa·sb + 2r(sa + sb) + πr². Within one die, the centre positions from which a void overlaps exactly one, two, three or four dies have these areas: one, (sa − 2r)(sb − 2r); two, 2r(sa − 2r) + 2r(sb − 2r); three, (4 − π)r²; four, πr². The last two regions together form four corner squares of total area 4r².
-/

open Real

namespace BondVoidsOnAGridOf

/-- The areas of the regions in which a void centre gives an overlap with one, two, three and four dies add up to the die area sa·sb. -/
theorem overlap_region_areas_sum_to_die_area (sa sb r : ℝ) (hsa : 0 < sa) (hsb : 0 < sb) (hr : 0 < r) :
    (sa - 2 * r) * (sb - 2 * r) + 2 * r * (sa - 2 * r) + 2 * r * (sb - 2 * r) + (4 - π) * r ^ 2 + π * r ^ 2 = sa * sb := by
  ring

/-- The areas of the four regions, each weighted by the number of dies overlapped, add up to the killing area sa·sb + 2r(sa + sb) + πr². -/
theorem overlap_weighted_areas_sum_to_killing_area (sa sb r : ℝ) (hsa : 0 < sa) (hsb : 0 < sb) (hr : 0 < r) :
    (sa - 2 * r) * (sb - 2 * r) + 4 * r * (sa + sb - 4 * r) + 3 * (4 - π) * r ^ 2 + 4 * π * r ^ 2 = sa * sb + 2 * r * (sa + sb) + π * r ^ 2 := by
  ring

/-- The four edge strips and four corner squares, from which a void overlaps more than one die, make up the fraction 1 − (1 − 2r/sa)(1 − 2r/sb) of the die area. -/
theorem area_fraction_for_overlap_of_several_dies (sa sb r : ℝ) (hsa : 0 < sa) (hsb : 0 < sb) (hr : 0 < r) :
    (2 * r * (sa - 2 * r) + 2 * r * (sb - 2 * r) + 4 * r ^ 2) / (sa * sb) = 1 - (1 - 2 * r / sa) * (1 - 2 * r / sb) := by
  field_simp
  ring

/-- For two dies sharing a side of length sb, the sum of their separate killing areas exceeds the killing area of the combined rectangle, with sides 2·sa and sb, by 2r·sb + πr². -/
theorem two_killing_areas_minus_die_pair_killing_area (sa sb r : ℝ) (hsa : 0 < sa) (hsb : 0 < sb) (hr : 0 < r) :
    2 * (sa * sb + 2 * r * (sa + sb) + π * r ^ 2) - (2 * sa * sb + 2 * r * (2 * sa + sb) + π * r ^ 2) = 2 * r * sb + π * r ^ 2 := by
  ring

end BondVoidsOnAGridOf
